import Mathlib

/-!
# Strain terms in stacking-fault energies of 2H and 3C crystals

The polytypes 2H (wurtzite), 4H, 6H and 3C (zinc blende) differ in layer stacking. With pair couplings up to third neighbours, stacking-fault energies are combinations of polytype energies at one common in-plane lattice constant a. In the model, a polytype has, per layer cell, its relaxed energy plus k·(x − ep·(1 + cc)/2)². Here x is the equal biaxial in-plane strain, measured from relaxed 2H; k is the common stiffness; ep = (a(3C) − a(2H))/a(2H) is the misfit of the relaxed polytypes, assumed positive; cc is the average product of neighbouring stacking spins (+1 for steps A→B→C→A, −1 for reverse steps). u3 and u4 are the relaxed energies of 3C and 4H per layer cell, relative to relaxed 2H; n is the number of layers in a periodic cell. s11, s12, s13, s33 are the elastic constants C₁₁, C₁₂, C₁₃, C₃₃, and z is the axial strain.
-/

open Real

namespace StrainTermsInStackingFaultEnergies

/-- The change in a polytype's elastic energy from strain 0 to strain x is k·x² − k·ep·x − k·ep·x·cc. It is linear in the neighbour spin correlation cc. -/
theorem strain_energy_change_linear_in_spin_correlation (x ep k cc : ℝ) (hx : 0 < x) (hep : 0 < ep) (hk : 0 < k) (hcc : 0 < cc) :
    k * (x - ep * (1 + cc) / 2) ^ 2 - k * (ep * (1 + cc) / 2) ^ 2 = k * x ^ 2 - k * ep * x - k * ep * x * cc := by
  ring

/-- The derivative of the elastic energy density with respect to the axial strain z, at fixed in-plane strain x, is 2·s13·x + s33·z. -/
theorem deriv_elastic_energy_density_axial_strain (s11 s12 s13 s33 x z : ℝ) (hs11 : 0 < s11) (hs12 : 0 < s12) (hs13 : 0 < s13)
    (hs33 : 0 < s33) (hx : 0 < x) (hz : 0 < z) :
    deriv (fun z ↦ (s11 + s12) * x ^ 2 + 2 * s13 * x * z + s33 * z ^ 2 / 2) z = 2 * s13 * x + s33 * z := by
  have hder : HasDerivAt (fun z ↦ (s11 + s12) * x ^ 2 + 2 * s13 * x * z + s33 * z ^ 2 / 2) _ z :=
    (((hasDerivAt_id' _).const_mul (2 * s13 * x)).const_add ((s11 + s12) * x ^ 2)).fun_add ((((hasDerivAt_id' _).fun_pow 2).const_mul s33).div_const 2)
  rw [hder.deriv]
  ring

/-- With the axial strain set to −2·s13·x/s33, the elastic energy density equals (s11 + s12 − 2·s13²/s33)·x². -/
theorem elastic_energy_density_at_relaxed_axial_strain (s11 s12 s13 s33 x : ℝ) (hs11 : 0 < s11) (hs12 : 0 < s12) (hs13 : 0 < s13)
    (hs33 : 0 < s33) (hx : 0 < x) :
    (s11 + s12) * x ^ 2 + 2 * s13 * x * ((-2) * s13 * x / s33) + s33 * ((-2) * s13 * x / s33) ^ 2 / 2 = (s11 + s12 - 2 * s13 ^ 2 / s33) * x ^ 2 := by
  field_simp
  ring

end StrainTermsInStackingFaultEnergies
